import Mathlib

/-!
# Erase saturation in a cylindrical memory cell: charge and threshold shift against radius ratio

In a long coaxial cell, a charged sheet at radius r_t lies between the channel surface (r_c) and the gate (r_g), separated from them by charge-free oxides of permittivity ε. Holes enter the sheet from the channel with current density A_h·exp(−B_h/E_c), electrons from the gate with A_e·exp(−B_e/E_g); E_c and E_g are the fields at the two surfaces. At saturation the total currents balance.

Here x = r_g/r_c, s = B_e/B_h, g = E_c/B_h and a = ln(r_t/r_c), so log x − a = ln(r_g/r_t). The first theorem takes A_e = A_h; the other two take A_e/A_h = r_c/r_g and a fixed channel-to-gate voltage V. Q′ is the sheet charge per length, and S is the downward shift of the gate voltage it causes at fixed channel field.
-/

open Real

namespace EraseSaturationInACylindricalMemory

/-- For equal prefactors, the saturation ratio r_g·E_g/(r_c·E_c) is x·s/(1 + g·ln x). This is its derivative with respect to the radius ratio x at fixed g and s. -/
theorem deriv_field_radius_ratio_equal_prefactors (x g s : ℝ) (hx : 0 < x) (hg : 0 < g) (hs : 0 < s) (hne : 1 + g * log x ≠ 0)
    (hne1 : (1 + g * log x) ^ 2 ≠ 0) :
    deriv (fun x ↦ x * s / (1 + g * log x)) x = s * (1 + g * (log x - 1)) / (1 + g * log x) ^ 2 := by
  have hder : HasDerivAt (fun x ↦ x * s / (1 + g * log x)) _ x :=
    ((hasDerivAt_id' _).mul_const s).fun_div ((((hasDerivAt_id' _).log (by positivity)).const_mul g).const_add 1) hne
  rw [hder.deriv]
  field_simp
  ring

/-- The derivative of the scaled saturation charge Q′/(2πεV) with respect to the radius ratio x, at fixed a and s, has the numerator s·(1 + ln x − x·s) over the squared denominator of the charge formula. -/
theorem deriv_saturation_charge_radius_ratio (x a s : ℝ) (hx : 0 < x) (ha : 0 < a) (hs : 0 < s) (hne : a + x * s * (log x - a) ≠ 0)
    (hne1 : (a + x * s * (log x - a)) ^ 2 ≠ 0) :
    deriv (fun x ↦ (x * s - 1) / (a + x * s * (log x - a))) x = s * (1 + log x - x * s) / (a + x * s * (log x - a)) ^ 2 := by
  have hder : HasDerivAt (fun x ↦ (x * s - 1) / (a + x * s * (log x - a))) _ x :=
    (((hasDerivAt_id' _).mul_const s).sub_const 1).fun_div ((((hasDerivAt_id' _).mul_const s).fun_mul (((hasDerivAt_id' _).log (by positivity)).sub_const a)).const_add a) hne
  rw [hder.deriv]
  field_simp
  ring

/-- This gives the derivative of the scaled threshold shift S/V at saturation with respect to the radius ratio x, at fixed a and s. -/
theorem deriv_threshold_shift_radius_ratio (x a s : ℝ) (hx : 0 < x) (ha : 0 < a) (hs : 0 < s) (hne : a + x * s * (log x - a) ≠ 0)
    (hne1 : (a + x * s * (log x - a)) ^ 2 ≠ 0) :
    deriv (fun x ↦ (x * s - 1) * (log x - a) / (a + x * s * (log x - a))) x = (s * (log x - a) * log x + a * (x * s - 1) / x) / (a + x * s * (log x - a)) ^ 2 := by
  have hder : HasDerivAt (fun x ↦ (x * s - 1) * (log x - a) / (a + x * s * (log x - a))) _ x :=
    ((((hasDerivAt_id' _).mul_const s).sub_const 1).fun_mul (((hasDerivAt_id' _).log (by positivity)).sub_const a)).fun_div ((((hasDerivAt_id' _).mul_const s).fun_mul (((hasDerivAt_id' _).log (by positivity)).sub_const a)).const_add a) hne
  rw [hder.deriv]
  ring

end EraseSaturationInACylindricalMemory
